import Mathlib

/-!
# Magnesium and hydrogen in GaN at the growth temperature

A GaN layer is in equilibrium with its surroundings during growth. It contains non-degenerate electrons and holes, dilute Mg⁻ acceptors and, when grown under hydrogen, H⁺ donors, and it is electrically neutral. Square brackets denote concentrations, with p for holes and n for electrons.

At fixed temperature and chemical potentials, a = [Mg⁻]·p and b = [H⁺]/p are constants, and v is the intrinsic carrier concentration, so that n·p = v². The hole concentration in the presence of hydrogen is ph. Neutral Mg acceptors and neutral Mg–H pairs have the formation constants kn = [Mg⁰]/([Mg⁻]·p) and kp = [MgH]/([Mg⁻]·[H⁺]). The variable u is the ratio of [Mg⁻] with hydrogen to [Mg⁻] without it, at equal a and temperature; it equals √(1 + b).
-/

open Real

namespace MagnesiumAndHydrogenInGanAt

/-- Without hydrogen, the ionised Mg concentration is a/√(a + v²). Its logarithmic slope with respect to a, at fixed v, is (a + 2v²)/(2(a + v²)). -/
theorem log_slope_of_ionized_mg_without_hydrogen (a v : ℝ) (ha : 0 < a) (hv : 0 < v) :
    a * deriv (fun a ↦ log (a / √(a + v ^ 2))) a = (a + 2 * v ^ 2) / (2 * (a + v ^ 2)) := by
  have hder : HasDerivAt (fun a ↦ log (a / √(a + v ^ 2))) _ a :=
    ((hasDerivAt_id' _).fun_div (((hasDerivAt_id' _).add_const (v ^ 2)).sqrt (by positivity)) (by positivity)).log (by positivity)
  rw [hder.deriv]
  field_simp
  rw [Real.sq_sqrt (by positivity)]
  ring

/-- The total Mg concentration minus the total H concentration, with neutral pairs counted in both, equals the hole concentration minus the electron concentration plus the concentration of neutral Mg acceptors. -/
theorem total_mg_sub_total_h_eq_carrier_difference_add_neutral_mg (a b v kp kn ph : ℝ) (ha : 0 < a) (hb : 0 < b) (hv : 0 < v) (hkp : 0 < kp) (hkn : 0 < kn)
    (eph : ph = √((a + v ^ 2) / (1 + b))) :
    a / ph + kn * a + kp * a * b - (b * ph + kp * a * b) = ph - v ^ 2 / ph + kn * a := by
  subst eph
  grind

/-- When b is found from the Mg⁻ ratio u as u² − 1, a small relative error in u is multiplied by 2(1 + b)/b in b, to first order. -/
theorem relative_error_factor_of_b_from_mg_ratio (b : ℝ) (hb : 0 < b) :
    √(1 + b) * deriv (fun u ↦ u ^ 2 - 1) (√(1 + b)) / b = 2 * (1 + b) / b := by
  have hder : HasDerivAt (fun u ↦ u ^ 2 - 1) _ (√(1 + b)) :=
    ((hasDerivAt_id' _).fun_pow 2).sub_const 1
  rw [hder.deriv]
  grind

end MagnesiumAndHydrogenInGanAt
